import Mathlib

/-!
# Deepest reachable tail state of a localised exciton

In a model of a CdS–CdSe mixed crystal at low temperature, alloy disorder gives localised exciton states below the mobility edge. Their density falls exponentially with the depth x below this edge, and s is the energy width of this tail. The states are placed independently at random, and an exciton ends in the deepest state it can reach. The number of reachable states is Poisson distributed with mean m, so exp(−m exp(−x/s)) is the probability that none of them lies deeper than x.

The transfer rate falls exponentially with distance, from the value ν₀ at zero distance. A state counts as reachable if its transfer rate times the exciton lifetime τ is at least 1. The reach is then proportional to y = ln(ν₀τ). With the density of states and the decay length of the rate fixed, m is proportional to y³, so ln m is 3 ln y plus a constant.
-/

open Real

namespace DeepestReachableTailStateOfA

/-- The probability that no reachable state lies deeper than x has the derivative (m/s) exp(−x/s) exp(−m exp(−x/s)) with respect to x. This is the probability density for the depth of the deepest reachable state. -/
theorem deriv_prob_no_deeper_reachable_state (x m s : ℝ) (hx : 0 < x) (hm : 0 < m) (hs : 0 < s) :
    deriv (fun x ↦ exp ((-m) * exp ((-x) / s))) x = m / s * exp ((-x) / s) * exp ((-m) * exp ((-x) / s)) := by
  have hder : HasDerivAt (fun x ↦ exp ((-m) * exp ((-x) / s))) _ x :=
    (((hasDerivAt_id' _).fun_neg.div_const s).exp.const_mul (-m)).exp
  rw [hder.deriv]
  ring

/-- The lifetime-dependent term 3 ln y of ln m has the derivative 3/y with respect to y = ln(ν₀τ). -/
theorem deriv_lifetime_term_of_log_mean_number (y : ℝ) (hy : 0 < y) :
    deriv (fun y ↦ 3 * log y) y = 3 / y := by
  have hder : HasDerivAt (fun y ↦ 3 * log y) _ y :=
    ((hasDerivAt_id' _).log (by positivity)).const_mul 3
  rw [hder.deriv]
  ring

end DeepestReachableTailStateOfA
